import Mathlib

/-!
# Curvature energy and in-plane forces of a wafer under a tensile film

A round, elastically isotropic wafer with a free edge carries a thin film with uniform tension. Slopes are shallow, and the principal curvatures kx and ky are assumed uniform. Y is Young's modulus, nu Poisson's ratio, t the wafer thickness, R its radius, and k0 the curvature predicted by linear plate theory.

The energy u is the sum of bending, film and stretching energy per area, divided by the bending stiffness, up to a constant. Its stretching part is G·(kx·ky)²/2 with G = (1 − nu²)·R⁴/(16·t²). P stands for 16·t²/((1 + nu)·R⁴).

K = kx·ky is the Gaussian curvature, and g = kx·ky/16. The in-plane forces per length are Nr (radial), Nx (normal, along x) and Nxy (shear), at distance r from the centre or at the point (x, y). The Airy function is −Y·t·K·(R² − r²)²/64.
-/

open Real

namespace CurvatureEnergyAndInPlaneForces

/-- The derivative of the Airy function with respect to r, divided by r, equals the radial force per length Nr = Y·t·K·(R² − r²)/16. -/
theorem radial_force_from_airy_function (Y t R K r Nr : ℝ) (hY : 0 < Y) (ht : 0 < t) (hR : 0 < R) (hK : 0 < K) (hr : 0 < r)
    (eNr : Nr = Y * t * K / 16 * (R ^ 2 - r ^ 2)) :
    deriv (fun r ↦ (-Y) * t * K / 64 * (R ^ 2 - r ^ 2) ^ 2) r / r = Nr := by
  subst eNr
  have hder : HasDerivAt (fun r ↦ (-Y) * t * K / 64 * (R ^ 2 - r ^ 2) ^ 2) _ r :=
    ((((hasDerivAt_id' _).fun_pow 2).const_sub (R ^ 2)).fun_pow 2).const_mul ((-Y) * t * K / 64)
  rw [hder.deriv]
  field_simp
  ring

/-- The energy u can be written as a square in the curvature sum, centred at (1 + nu)·k0, plus G times a square in the curvature product, centred at P, and terms independent of kx and ky. -/
theorem energy_as_sum_of_squares (t R nu kx ky k0 G P u : ℝ) (ht : 0 < t) (hR : 0 < R) (hnu : 0 < nu) (hkx : 0 < kx)
    (hky : 0 < ky) (hk0 : 0 < k0) (eG : G = (1 - nu ^ 2) * R ^ 4 / (16 * t ^ 2))
    (eP : P = 16 * t ^ 2 / ((1 + nu) * R ^ 4))
    (eu : u = (kx ^ 2 + ky ^ 2 + 2 * nu * kx * ky) / 2 - (1 + nu) * k0 * (kx + ky) + G * (kx * ky) ^ 2 / 2) :
    u = (kx + ky - (1 + nu) * k0) ^ 2 / 2 + G * (kx * ky - P) ^ 2 / 2 - (1 + nu) ^ 2 * k0 ^ 2 / 2 - G * P ^ 2 / 2 := by
  subst eu eP eG
  field_simp
  ring

/-- The derivative of the energy u with respect to kx, at fixed ky, is kx + nu·ky + G·kx·ky² − (1 + nu)·k0. -/
theorem energy_derivative_in_kx (t R nu kx ky k0 G : ℝ) (ht : 0 < t) (hR : 0 < R) (hnu : 0 < nu) (hkx : 0 < kx)
    (hky : 0 < ky) (hk0 : 0 < k0) (eG : G = (1 - nu ^ 2) * R ^ 4 / (16 * t ^ 2)) :
    deriv (fun kx ↦ (kx ^ 2 + ky ^ 2 + 2 * nu * kx * ky) / 2 - (1 + nu) * k0 * (kx + ky) + (1 - nu ^ 2) * R ^ 4 / (16 * t ^ 2) * (kx * ky) ^ 2 / 2) kx = kx + nu * ky + G * kx * ky ^ 2 - (1 + nu) * k0 := by
  subst eG
  have hder : HasDerivAt (fun kx ↦ (kx ^ 2 + ky ^ 2 + 2 * nu * kx * ky) / 2 - (1 + nu) * k0 * (kx + ky) + (1 - nu ^ 2) * R ^ 4 / (16 * t ^ 2) * (kx * ky) ^ 2 / 2) _ kx :=
    ((((((hasDerivAt_id' _).fun_pow 2).add_const (ky ^ 2)).fun_add (((hasDerivAt_id' _).const_mul (2 * nu)).mul_const ky)).div_const 2).fun_sub (((hasDerivAt_id' _).add_const ky).const_mul ((1 + nu) * k0))).fun_add (((((hasDerivAt_id' _).mul_const ky).fun_pow 2).const_mul ((1 - nu ^ 2) * R ^ 4 / (16 * t ^ 2))).div_const 2)
  rw [hder.deriv]
  ring

/-- For the given in-plane forces, the x-derivative of Nx and the y-derivative of Nxy add to zero, which is the equilibrium condition along x. -/
theorem in_plane_force_balance_along_x (Y t R x y kx ky : ℝ) (hY : 0 < Y) (ht : 0 < t) (hR : 0 < R) (hx : 0 < x) (hy : 0 < y)
    (hkx : 0 < kx) (hky : 0 < ky) :
    deriv (fun x ↦ Y * t * (kx * ky / 16) * (R ^ 2 - x ^ 2 - 3 * y ^ 2)) x + deriv (fun y ↦ 2 * Y * t * (kx * ky / 16) * x * y) y = 0 := by
  have hder1 : HasDerivAt (fun x ↦ Y * t * (kx * ky / 16) * (R ^ 2 - x ^ 2 - 3 * y ^ 2)) _ x :=
    ((((hasDerivAt_id' _).fun_pow 2).const_sub (R ^ 2)).sub_const (3 * y ^ 2)).const_mul (Y * t * (kx * ky / 16))
  have hder2 : HasDerivAt (fun y ↦ 2 * Y * t * (kx * ky / 16) * x * y) _ y :=
    (hasDerivAt_id' _).const_mul (2 * Y * t * (kx * ky / 16) * x)
  rw [hder1.deriv, hder2.deriv]
  ring

/-- The combination x·Nx + y·Nxy, which at the rim is R times the x component of the edge traction, equals Y·t·g·x·(R² − x² − y²). -/
theorem edge_traction_factorization (Y t R x y kx ky g Nx Nxy : ℝ) (hY : 0 < Y) (ht : 0 < t) (hR : 0 < R) (hx : 0 < x)
    (hy : 0 < y) (hkx : 0 < kx) (hky : 0 < ky) (eg : g = kx * ky / 16)
    (eNx : Nx = Y * t * g * (R ^ 2 - x ^ 2 - 3 * y ^ 2)) (eNxy : Nxy = 2 * Y * t * g * x * y) :
    x * Nx + y * Nxy = Y * t * g * x * (R ^ 2 - x ^ 2 - y ^ 2) := by
  subst eNxy eNx eg
  ring

end CurvatureEnergyAndInPlaneForces
